import Mathlib

/-!
# Energy of the Frenkel biexciton on a chain

Two-level molecules on an infinite rigid chain have site energy E₀, nearest-neighbour hopping amplitude J (jj), and extra energy A (aa) for two excitons on adjacent sites. At total wave number K, in inverse lattice spacings, the relative motion of two excitons has hopping amplitude t = 2J cos(K/2) (tt). Measured from 2E₀, unbound pairs have energies between −2|t| and 2|t|.

The following results are taken as premises. For |A| > |t| there is one bound pair, the biexciton. Its amplitude changes by the factor λ = t/A per site of separation, its energy measured from 2E₀ is w = A + tλ = A + t²/A, and its excitons are adjacent with probability 1 − λ². The bright single exciton has energy E₀ + 2J.

The theorems are algebra and calculus steps on these expressions, with aa, tt and jj positive wherever they occur, so the interaction is repulsive.
-/

open Real

namespace EnergyOfTheFrenkelBiexcitonOn

/-- At K = π, the biexciton energy w = A + 4J² cos²(K/2)/A equals the interaction A. -/
theorem pair_energy_at_zone_boundary_eq_interaction (aa jj : ℝ) (haa : 0 < aa) (hjj : 0 < jj) :
    aa + 4 * jj ^ 2 * (cos (π / 2)) ^ 2 / aa = aa := by
  norm_num

/-- With the amplitude ratio λ = t/A, the biexciton energy w = A + tλ equals A(1 + λ²). -/
theorem pair_energy_in_terms_of_amplitude_ratio (tt aa : ℝ) (htt : 0 < tt) (haa : 0 < aa) :
    aa + tt * (tt / aa) = aa * (1 + (tt / aa) ^ 2) := by
  field_simp

/-- At fixed t, the derivative of w = A + t²/A with respect to A is 1 − (t/A)². For A > t, this is the expression for the probability that the two bound excitons are adjacent. -/
theorem deriv_pair_energy_wrt_interaction_eq_adjacency_probability (tt aa : ℝ) (htt : 0 < tt) (haa : 0 < aa) :
    deriv (fun aa ↦ aa + tt ^ 2 / aa) aa = 1 - (tt / aa) ^ 2 := by
  have hder : HasDerivAt (fun aa ↦ aa + tt ^ 2 / aa) _ aa :=
    (hasDerivAt_id' _).fun_add ((hasDerivAt_const _ (tt ^ 2)).fun_div (hasDerivAt_id' _) (by positivity))
  rw [hder.deriv]
  ring

/-- The energy w = A + t²/A minus the upper continuum edge 2t equals (A − t)²/A. For A > t, this is the binding energy of the repulsive pair. -/
theorem pair_energy_minus_upper_continuum_edge (tt aa : ℝ) (htt : 0 < tt) (haa : 0 < aa) :
    aa + tt ^ 2 / aa - 2 * tt = (aa - tt) ^ 2 / aa := by
  field_simp
  ring

/-- The pair energy A + 4J²/A at K = 0 minus the energy 4J of two bright excitons, both measured from 2E₀, equals (A − 2J)²/A. For A > 2J, this is the shift of the absorption line from the bright exciton to the biexciton, relative to the one-exciton line. -/
theorem biexciton_line_shift (aa jj : ℝ) (haa : 0 < aa) (hjj : 0 < jj) :
    aa + 4 * jj ^ 2 / aa - 4 * jj = (aa - 2 * jj) ^ 2 / aa := by
  field_simp
  ring

end EnergyOfTheFrenkelBiexcitonOn
